import Mathlib

/-!
# Strain balance of a well and a barrier: zero force and stationary elastic energy

A cubic well (layer 1) and barrier (layer 2) grow along z on a rigid (001) substrate. The layers are flat, coherent and linearly elastic, with a free top surface and no interface stress, so σzz = 0.

For one layer, P = C₁₁ and Q = C₁₂ are the elastic constants and s = εxx = εyy is the in-plane strain (tension positive). Then εzz = −2Qs/P, and the biaxial modulus is M = P + Q − 2Q²/P.

For the pair, m1, m2 are the biaxial moduli, d1, d2 the unstrained thicknesses, b1, b2 the unstrained lattice constants, and b the substrate's lattice constant. The in-plane strains are ε₁ = (b − b1)/b1 and ε₂ = (b − b2)/b2. One period has force per unit width F = m1·d1·ε₁ + m2·d2·ε₂ and elastic energy per area U = m1·d1·ε₁² + m2·d2·ε₂². The theorems take all variables, including s, as positive.
-/

open Real

namespace StrainBalanceOfAWellAnd

/-- With εzz = −2Qs/P, the in-plane stress (P + Q)s + Q·εzz of Hooke's law equals Ms. -/
theorem in_plane_stress_eq_biaxial_modulus_mul_strain (P Q s : ℝ) (hP : 0 < P) (hQ : 0 < Q) (hs : 0 < s) :
    (P + Q) * s + Q * ((-2) * Q * s / P) = (P + Q - 2 * Q ^ 2 / P) * s := by
  ring

/-- The force F of one period is zero for the substrate lattice constant b = (m1·d1 + m2·d2)/(m1·d1/b1 + m2·d2/b2). -/
theorem force_vanishes_at_weighted_lattice_constant (m1 m2 d1 d2 b1 b2 : ℝ) (hm1 : 0 < m1) (hm2 : 0 < m2) (hd1 : 0 < d1) (hd2 : 0 < d2)
    (hb1 : 0 < b1) (hb2 : 0 < b2) :
    m1 * d1 * ((m1 * d1 + m2 * d2) / (m1 * d1 / b1 + m2 * d2 / b2) - b1) / b1 + m2 * d2 * ((m1 * d1 + m2 * d2) / (m1 * d1 / b1 + m2 * d2 / b2) - b2) / b2 = 0 := by
  field_simp
  ring

/-- With εxx = εyy = s and εzz = −2Qs/P, the elastic energy density of a cubic layer equals Ms². -/
theorem energy_density_eq_biaxial_modulus_mul_strain_sq (P Q s : ℝ) (hP : 0 < P) (hQ : 0 < Q) (hs : 0 < s) :
    P / 2 * (2 * s ^ 2 + ((-2) * Q * s / P) ^ 2) + Q * (s ^ 2 + 2 * s * ((-2) * Q * s / P)) = (P + Q - 2 * Q ^ 2 / P) * s ^ 2 := by
  field_simp
  ring

/-- The derivative of the elastic energy per area with respect to the substrate lattice constant is dU/db = 2(m1·d1·(b − b1)/b1² + m2·d2·(b − b2)/b2²). -/
theorem deriv_energy_wrt_substrate_lattice_constant (m1 m2 d1 d2 b1 b2 b : ℝ) (hm1 : 0 < m1) (hm2 : 0 < m2) (hd1 : 0 < d1) (hd2 : 0 < d2)
    (hb1 : 0 < b1) (hb2 : 0 < b2) (hb : 0 < b) :
    deriv (fun b ↦ m1 * d1 * ((b - b1) / b1) ^ 2 + m2 * d2 * ((b - b2) / b2) ^ 2) b = 2 * (m1 * d1 * (b - b1) / b1 ^ 2 + m2 * d2 * (b - b2) / b2 ^ 2) := by
  have hder : HasDerivAt (fun b ↦ m1 * d1 * ((b - b1) / b1) ^ 2 + m2 * d2 * ((b - b2) / b2) ^ 2) _ b :=
    (((((hasDerivAt_id' _).sub_const b1).div_const b1).fun_pow 2).const_mul (m1 * d1)).fun_add (((((hasDerivAt_id' _).sub_const b2).div_const b2).fun_pow 2).const_mul (m2 * d2))
  rw [hder.deriv]
  ring

/-- The derivative dU/db is zero for the substrate lattice constant b = (m1·d1/b1 + m2·d2/b2)/(m1·d1/b1² + m2·d2/b2²). -/
theorem energy_stationary_at_weighted_lattice_constant (m1 m2 d1 d2 b1 b2 : ℝ) (hm1 : 0 < m1) (hm2 : 0 < m2) (hd1 : 0 < d1) (hd2 : 0 < d2)
    (hb1 : 0 < b1) (hb2 : 0 < b2) :
    deriv (fun b ↦ m1 * d1 * ((b - b1) / b1) ^ 2 + m2 * d2 * ((b - b2) / b2) ^ 2) ((m1 * d1 / b1 + m2 * d2 / b2) / (m1 * d1 / b1 ^ 2 + m2 * d2 / b2 ^ 2)) = 0 := by
  have hder : HasDerivAt (fun b ↦ m1 * d1 * ((b - b1) / b1) ^ 2 + m2 * d2 * ((b - b2) / b2) ^ 2) _ ((m1 * d1 / b1 + m2 * d2 / b2) / (m1 * d1 / b1 ^ 2 + m2 * d2 / b2 ^ 2)) :=
    (((((hasDerivAt_id' _).sub_const b1).div_const b1).fun_pow 2).const_mul (m1 * d1)).fun_add (((((hasDerivAt_id' _).sub_const b2).div_const b2).fun_pow 2).const_mul (m2 * d2))
  rw [hder.deriv]
  field_simp
  ring

/-- The elastic energy per area and the force per unit width of one period satisfy (b/2)·dU/db = F + U. -/
theorem half_lattice_constant_mul_deriv_energy_eq_force_add_energy (m1 m2 d1 d2 b1 b2 b : ℝ) (hm1 : 0 < m1) (hm2 : 0 < m2) (hd1 : 0 < d1) (hd2 : 0 < d2)
    (hb1 : 0 < b1) (hb2 : 0 < b2) (hb : 0 < b) :
    b / 2 * deriv (fun b ↦ m1 * d1 * ((b - b1) / b1) ^ 2 + m2 * d2 * ((b - b2) / b2) ^ 2) b = m1 * d1 * (b - b1) / b1 + m2 * d2 * (b - b2) / b2 + m1 * d1 * ((b - b1) / b1) ^ 2 + m2 * d2 * ((b - b2) / b2) ^ 2 := by
  have hder : HasDerivAt (fun b ↦ m1 * d1 * ((b - b1) / b1) ^ 2 + m2 * d2 * ((b - b2) / b2) ^ 2) _ b :=
    (((((hasDerivAt_id' _).sub_const b1).div_const b1).fun_pow 2).const_mul (m1 * d1)).fun_add (((((hasDerivAt_id' _).sub_const b2).div_const b2).fun_pow 2).const_mul (m2 * d2))
  rw [hder.deriv]
  grind

/-- The substrate lattice constant of stationary energy and that of zero force, taken as functions of the barrier's lattice constant b2, have the same derivative at b2 = b1. -/
theorem energy_and_force_rules_have_equal_slope_at_zero_mismatch (m1 m2 d1 d2 b1 : ℝ) (hm1 : 0 < m1) (hm2 : 0 < m2) (hd1 : 0 < d1) (hd2 : 0 < d2)
    (hb1 : 0 < b1) :
    deriv (fun b2 ↦ (m1 * d1 / b1 + m2 * d2 / b2) / (m1 * d1 / b1 ^ 2 + m2 * d2 / b2 ^ 2)) b1 = deriv (fun b2 ↦ (m1 * d1 + m2 * d2) / (m1 * d1 / b1 + m2 * d2 / b2)) b1 := by
  have hder1 : HasDerivAt (fun b2 ↦ (m1 * d1 / b1 + m2 * d2 / b2) / (m1 * d1 / b1 ^ 2 + m2 * d2 / b2 ^ 2)) _ b1 :=
    (((hasDerivAt_const _ (m2 * d2)).fun_div (hasDerivAt_id' _) (by positivity)).const_add (m1 * d1 / b1)).fun_div (((hasDerivAt_const _ (m2 * d2)).fun_div ((hasDerivAt_id' _).fun_pow 2) (by positivity)).const_add (m1 * d1 / b1 ^ 2)) (by positivity)
  have hder2 : HasDerivAt (fun b2 ↦ (m1 * d1 + m2 * d2) / (m1 * d1 / b1 + m2 * d2 / b2)) _ b1 :=
    (hasDerivAt_const _ (m1 * d1 + m2 * d2)).fun_div (((hasDerivAt_const _ (m2 * d2)).fun_div (hasDerivAt_id' _) (by positivity)).const_add (m1 * d1 / b1)) (by positivity)
  rw [hder1.deriv, hder2.deriv]
  field_simp
  ring

end StrainBalanceOfAWellAnd
